import Mathlib

/-!
# Ion drift through a bent magnetic filter: equations of motion and sensitivities of the fitted charge and source energy

A nonrelativistic ion of mass ms and charge Q·qs (qs: elementary charge) enters a magnetic filter of bend radius Rs and bend angle ps along the field line at radius r = Rs, with speed v. The toroidal field is Bs·Rs/r; there are no collisions or electric fields. With om = Q·qs·Bs/ms, ep = v/(om·Rs) and u = ln(r/Rs), the azimuthal velocity is Rs·v/r, the axial velocity (out of the bend plane) is om·Rs·u, and the radial velocity is vr. For small ep, the squared axial exit displacement is approximately Ks·(U + U₀), where U is the accelerating voltage before the bend and U₀ the source energy per charge. A straight-line fit with slope Ks gives Q = 2·ps²·ms/(qs·Bs²·Ks) and U₀ = ys/Ks − Us, where ys and Us are weighted means of the squared displacements and voltages. All variables in the theorems are positive.
-/

open Real

namespace IonDriftThroughABentMagnetic

/-- The derivative of the axial velocity om·Rs·ln(r/Rs) with respect to r, multiplied by the radial velocity vr, equals the axial Lorentz acceleration om·Rs·vr/r. -/
theorem axial_velocity_satisfies_axial_lorentz_equation (r Rs om vr : ℝ) (hr : 0 < r) (hRs : 0 < Rs) (hom : 0 < om) (hvr : 0 < vr) :
    deriv (fun r ↦ om * Rs * log (r / Rs)) r * vr = om * Rs * vr / r := by
  have hder : HasDerivAt (fun r ↦ om * Rs * log (r / Rs)) _ r :=
    (((hasDerivAt_id' _).div_const Rs).log (by positivity)).const_mul (om * Rs)
  rw [hder.deriv]
  field_simp

/-- Take v_θ = Rs·v/r, v_z = om·Rs·ln(r/Rs) and the squared radial velocity v² − v_θ² − v_z² given by constant speed. Half the derivative of this squared radial velocity with respect to r, minus v_θ²/r, equals the radial Lorentz acceleration −om·Rs·v_z/r. -/
theorem velocities_satisfy_radial_lorentz_equation (r Rs om v : ℝ) (hr : 0 < r) (hRs : 0 < Rs) (hom : 0 < om) (hv : 0 < v) :
    deriv (fun r ↦ v ^ 2 * (1 - Rs ^ 2 / r ^ 2) - (om * Rs * log (r / Rs)) ^ 2) r / 2 - (Rs * v / r) ^ 2 / r = (-om) * Rs * (om * Rs * log (r / Rs)) / r := by
  have hder : HasDerivAt (fun r ↦ v ^ 2 * (1 - Rs ^ 2 / r ^ 2) - (om * Rs * log (r / Rs)) ^ 2) _ r :=
    ((((hasDerivAt_const _ (Rs ^ 2)).fun_div ((hasDerivAt_id' _).fun_pow 2) (by positivity)).const_sub 1).const_mul (v ^ 2)).fun_sub (((((hasDerivAt_id' _).div_const Rs).log (by positivity)).const_mul (om * Rs)).fun_pow 2)
  rw [hder.deriv]
  field_simp
  ring

/-- The expression 2u − u²/ep², which serves as an upper bound on (vr/v)², equals ep² − (u − ep²)²/ep². -/
theorem radial_velocity_bound_completed_square (u ep : ℝ) (hu : 0 < u) (hep : 0 < ep) :
    2 * u - u ^ 2 / ep ^ 2 = ep ^ 2 - (u - ep ^ 2) ^ 2 / ep ^ 2 := by
  field_simp
  ring

/-- At fixed means ys and Us, the derivative of the estimated source energy per charge, U₀ = ys/Ks − Us, with respect to the slope Ks is −ys/Ks². -/
theorem source_energy_per_charge_derivative_wrt_slope (Us Ks ys : ℝ) (hUs : 0 < Us) (hKs : 0 < Ks) (hys : 0 < ys) :
    deriv (fun Ks ↦ ys / Ks - Us) Ks = (-ys) / Ks ^ 2 := by
  have hder : HasDerivAt (fun Ks ↦ ys / Ks - Us) _ Ks :=
    ((hasDerivAt_const _ ys).fun_div (hasDerivAt_id' _) (by positivity)).sub_const Us
  rw [hder.deriv]
  ring

/-- For the estimated charge number Q = 2·ps²·ms/(qs·Bs²·Ks), the slope Ks times the derivative of ln Q with respect to Ks equals −1. -/
theorem charge_number_log_sensitivity_to_slope_eq_neg_one (ps ms qs Bs Ks : ℝ) (hps : 0 < ps) (hms : 0 < ms) (hqs : 0 < qs) (hBs : 0 < Bs)
    (hKs : 0 < Ks) :
    Ks * deriv (fun Ks ↦ log (2 * ps ^ 2 * ms / (qs * Bs ^ 2 * Ks))) Ks = -1 := by
  have hder : HasDerivAt (fun Ks ↦ log (2 * ps ^ 2 * ms / (qs * Bs ^ 2 * Ks))) _ Ks :=
    ((hasDerivAt_const _ (2 * ps ^ 2 * ms)).fun_div ((hasDerivAt_id' _).const_mul (qs * Bs ^ 2)) (by positivity)).log (by positivity)
  rw [hder.deriv]
  field_simp
  ring

/-- For the estimated charge number Q = 2·ps²·ms/(qs·Bs²·Ks) at fixed slope Ks, the field Bs times the derivative of ln Q with respect to Bs equals −2. -/
theorem charge_number_log_sensitivity_to_field_eq_neg_two (ps ms qs Bs Ks : ℝ) (hps : 0 < ps) (hms : 0 < ms) (hqs : 0 < qs) (hBs : 0 < Bs)
    (hKs : 0 < Ks) :
    Bs * deriv (fun Bs ↦ log (2 * ps ^ 2 * ms / (qs * Bs ^ 2 * Ks))) Bs = -2 := by
  have hder : HasDerivAt (fun Bs ↦ log (2 * ps ^ 2 * ms / (qs * Bs ^ 2 * Ks))) _ Bs :=
    ((hasDerivAt_const _ (2 * ps ^ 2 * ms)).fun_div ((((hasDerivAt_id' _).fun_pow 2).const_mul qs).mul_const Ks) (by positivity)).log (by positivity)
  rw [hder.deriv]
  field_simp
  ring

end IonDriftThroughABentMagnetic
